import Mathlib

/-!
# Centre-of-mass motion of electrons in a parabolic well under a tilted magnetic field

Electrons of charge −e and equal mass m sit in a well with potential energy m·w0²·z²/2 along the growth axis z. Their interaction depends only on their separations. A uniform static magnetic field makes the angle th with z, and a uniform electric field along z, of amplitude E and angular frequency w, drives them. The response factor is the amplitude of the centre-of-mass displacement along z divided by eE/m.

a1, a2, a3 are the values of one quantity for three electrons, such as the coordinate z or one component of kinetic momentum. z1 and z2 are the coordinates of two electrons along z, and lam is the coefficient of an extra potential energy lam·z⁴ per electron. p and n are the squares of the upper and lower resonance angular frequencies, and g is the square of the cyclotron angular frequency times cos²(th).
-/

open Real

namespace CentreOfMassMotionOfElectrons

/-- For three electrons, the sum of the squares of a quantity is one third of its squared total plus one third of the sum of its squared pair differences. -/
theorem sum_of_squares_eq_total_part_add_pair_differences (a1 a2 a3 : ℝ) :
    a1 ^ 2 + a2 ^ 2 + a3 ^ 2 = (a1 + a2 + a3) ^ 2 / 3 + ((a1 - a2) ^ 2 + (a1 - a3) ^ 2 + (a2 - a3) ^ 2) / 3 := by
  ring

/-- For two electrons at positive z1 and z2 and for positive lam, the total force from the quartic term is −8·lam·Z³ − 6·lam·Z·ζ², where Z = (z1 + z2)/2 is the centre of mass and ζ = z1 − z2 the separation. -/
theorem total_quartic_force_in_center_and_separation (z1 z2 lam : ℝ) (hz1 : 0 < z1) (hz2 : 0 < z2) (hlam : 0 < lam) :
    (-deriv (fun z1 ↦ lam * z1 ^ 4) z1) - deriv (fun z2 ↦ lam * z2 ^ 4) z2 = (-8) * lam * ((z1 + z2) / 2) ^ 3 - 6 * lam * ((z1 + z2) / 2) * (z1 - z2) ^ 2 := by
  have hder1 : HasDerivAt (fun z1 ↦ lam * z1 ^ 4) _ z1 :=
    ((hasDerivAt_id' _).fun_pow 4).const_mul lam
  have hder2 : HasDerivAt (fun z2 ↦ lam * z2 ^ 4) _ z2 :=
    ((hasDerivAt_id' _).fun_pow 4).const_mul lam
  rw [hder1.deriv, hder2.deriv]
  ring

/-- With the cyclotron frequency set to zero, the response factor along z reduces to 1/(w² − w0²), for w different from w0. -/
theorem response_factor_at_zero_magnetic_field (w0 w th : ℝ) (hw0 : 0 < w0) (hw : 0 < w) (hth : 0 < th)
    (hne : w ^ 4 - w ^ 2 * (w0 ^ 2 + 0 ^ 2) + w0 ^ 2 * 0 ^ 2 * (cos th) ^ 2 ≠ 0)
    (hne1 : w ^ 2 - w0 ^ 2 ≠ 0) :
    (w ^ 2 - 0 ^ 2 * (cos th) ^ 2) / (w ^ 4 - w ^ 2 * (w0 ^ 2 + 0 ^ 2) + w0 ^ 2 * 0 ^ 2 * (cos th) ^ 2) = 1 / (w ^ 2 - w0 ^ 2) := by
  field_simp
  ring

/-- For two distinct resonances and a driving frequency on neither of them, the response factor along z is a sum of one term per resonance. The weights are (p − g)/(p − n) for the upper and (g − n)/(p − n) for the lower resonance. -/
theorem response_factor_partial_fractions (w p n g : ℝ) (hw : 0 < w) (hp : 0 < p) (hn : 0 < n) (hg : 0 < g)
    (hne : (w ^ 2 - p) * (w ^ 2 - n) ≠ 0) (hne1 : w ^ 2 - p ≠ 0) (hne2 : p - n ≠ 0)
    (hne3 : w ^ 2 - n ≠ 0) :
    (w ^ 2 - g) / ((w ^ 2 - p) * (w ^ 2 - n)) = (p - g) / (p - n) / (w ^ 2 - p) + (g - n) / (p - n) / (w ^ 2 - n) := by
  field_simp
  ring

end CentreOfMassMotionOfElectrons
